import Mathlib

/-!
# Chloride transport of a titanium suboxide: gas profiles and fluxes

TiCl₄, TiCl₃ and TiOCl₂ transport solid TiO_y along a closed tube. The gas is ideal and isobaric. Transport is steady and one-dimensional, with one common diffusivity D, no thermal diffusion, inert walls and zero net chlorine flux. A species of mole fraction x has flux Jx − cD dx/dz (c: total concentration; J: total flux, equal to the titanium flux; z: position).

yy is the deposit's O/Ti ratio y. t is the reduced distance J∫dz/(cD) from the source, so x − dx/dt is flux divided by J. ua and va are the source mole fractions of TiCl₃ and TiOCl₂. sprof, uprof and vprof are the mole fractions of TiCl₄, TiCl₃ and TiOCl₂, given as exponential profiles; qprof is the mean number of chlorine atoms per molecule. Where vvar (TiOCl₂ mole fraction) appears, t is instead z, and Ja is J.
-/

open Real

namespace ChlorideTransportOfATitaniumSuboxide

/-- The exponential TiCl₄ profile, with source value 1 − ua − va, carries a flux of yy − 3 times the titanium flux at every reduced distance t > 0. -/
theorem ticl4_profile_has_constant_flux (yy t ua va sprof : ℝ) (hyy : 0 < yy) (ht : 0 < t) (hua : 0 < ua) (hva : 0 < va)
    (esprof : sprof = yy - 3 + (1 - ua - va - (yy - 3)) * exp t) :
    sprof - deriv (fun t ↦ yy - 3 + (1 - ua - va - (yy - 3)) * exp t) t = yy - 3 := by
  subst esprof
  have hder : HasDerivAt (fun t ↦ yy - 3 + (1 - ua - va - (yy - 3)) * exp t) _ t :=
    ((hasDerivAt_id' _).exp.const_mul (1 - ua - va - (yy - 3))).const_add (yy - 3)
  rw [hder.deriv]
  ring

/-- The exponential TiCl₃ profile carries a flux of 4 − 2·yy times the titanium flux at every reduced distance t > 0. -/
theorem ticl3_profile_has_constant_flux (yy t ua uprof : ℝ) (hyy : 0 < yy) (ht : 0 < t) (hua : 0 < ua)
    (euprof : uprof = 4 - 2 * yy + (ua - (4 - 2 * yy)) * exp t) :
    uprof - deriv (fun t ↦ 4 - 2 * yy + (ua - (4 - 2 * yy)) * exp t) t = 4 - 2 * yy := by
  subst euprof
  have hder : HasDerivAt (fun t ↦ 4 - 2 * yy + (ua - (4 - 2 * yy)) * exp t) _ t :=
    ((hasDerivAt_id' _).exp.const_mul (ua - (4 - 2 * yy))).const_add (4 - 2 * yy)
  rw [hder.deriv]
  ring

/-- The exponential TiOCl₂ profile carries a flux of yy times the titanium flux at every reduced distance t > 0. -/
theorem tiocl2_profile_has_constant_flux (yy t va vprof : ℝ) (hyy : 0 < yy) (ht : 0 < t) (hva : 0 < va)
    (evprof : vprof = yy + (va - yy) * exp t) :
    vprof - deriv (fun t ↦ yy + (va - yy) * exp t) t = yy := by
  subst evprof
  have hder : HasDerivAt (fun t ↦ yy + (va - yy) * exp t) _ t :=
    ((hasDerivAt_id' _).exp.const_mul (va - yy)).const_add yy
  rw [hder.deriv]
  ring

/-- The profiles of TiCl₄, TiCl₃ and TiOCl₂ add up to 1 at every reduced distance t > 0. -/
theorem mole_fraction_profiles_sum_to_one (yy t ua va sprof uprof vprof : ℝ) (hyy : 0 < yy) (ht : 0 < t) (hua : 0 < ua)
    (hva : 0 < va) (esprof : sprof = yy - 3 + (1 - ua - va - (yy - 3)) * exp t)
    (euprof : uprof = 4 - 2 * yy + (ua - (4 - 2 * yy)) * exp t)
    (evprof : vprof = yy + (va - yy) * exp t) :
    sprof + uprof + vprof = 1 := by
  subst evprof euprof esprof
  ring

/-- The mean number of chlorine atoms per molecule equals its source value 4 − ua − 2·va times exp t. -/
theorem chlorine_content_is_exponential (yy t ua va sprof uprof vprof qprof : ℝ) (hyy : 0 < yy) (ht : 0 < t) (hua : 0 < ua)
    (hva : 0 < va) (esprof : sprof = yy - 3 + (1 - ua - va - (yy - 3)) * exp t)
    (euprof : uprof = 4 - 2 * yy + (ua - (4 - 2 * yy)) * exp t)
    (evprof : vprof = yy + (va - yy) * exp t)
    (eqprof : qprof = 4 * sprof + 3 * uprof + 2 * vprof) :
    qprof = (4 - ua - 2 * va) * exp t := by
  subst eqprof evprof euprof esprof
  ring

/-- Where qprof is nonzero, −qprof times the t-derivative of the gas-phase titanium solubility 1/qprof (the Ti/Cl ratio of the gas) equals 1, the titanium flux in units of J. -/
theorem titanium_solubility_gradient_gives_titanium_flux (yy t ua va sprof uprof vprof qprof : ℝ) (hyy : 0 < yy) (ht : 0 < t) (hua : 0 < ua)
    (hva : 0 < va)
    (hne : 4 * (yy - 3 + (1 - ua - va - (yy - 3)) * exp t) + 3 * (4 - 2 * yy + (ua - (4 - 2 * yy)) * exp t) + 2 * (yy + (va - yy) * exp t) ≠ 0)
    (esprof : sprof = yy - 3 + (1 - ua - va - (yy - 3)) * exp t)
    (euprof : uprof = 4 - 2 * yy + (ua - (4 - 2 * yy)) * exp t)
    (evprof : vprof = yy + (va - yy) * exp t)
    (eqprof : qprof = 4 * sprof + 3 * uprof + 2 * vprof) :
    (-qprof) * deriv (fun t ↦ 1 / (4 * (yy - 3 + (1 - ua - va - (yy - 3)) * exp t) + 3 * (4 - 2 * yy + (ua - (4 - 2 * yy)) * exp t) + 2 * (yy + (va - yy) * exp t))) t = 1 := by
  subst eqprof evprof euprof esprof
  have hder : HasDerivAt (fun t ↦ 1 / (4 * (yy - 3 + (1 - ua - va - (yy - 3)) * exp t) + 3 * (4 - 2 * yy + (ua - (4 - 2 * yy)) * exp t) + 2 * (yy + (va - yy) * exp t))) _ t :=
    (hasDerivAt_const _ 1).fun_div ((((((hasDerivAt_id' _).exp.const_mul (1 - ua - va - (yy - 3))).const_add (yy - 3)).const_mul 4).fun_add ((((hasDerivAt_id' _).exp.const_mul (ua - (4 - 2 * yy))).const_add (4 - 2 * yy)).const_mul 3)).fun_add ((((hasDerivAt_id' _).exp.const_mul (va - yy)).const_add yy).const_mul 2)) hne
  rw [hder.deriv]
  grind

/-- Where qprof is nonzero, −qprof times the t-derivative of the gas-phase oxygen solubility vprof/qprof (the O/Cl ratio of the gas) equals yy, the oxygen flux in units of J. -/
theorem oxygen_solubility_gradient_gives_oxygen_flux (yy t ua va sprof uprof vprof qprof : ℝ) (hyy : 0 < yy) (ht : 0 < t) (hua : 0 < ua)
    (hva : 0 < va)
    (hne : 4 * (yy - 3 + (1 - ua - va - (yy - 3)) * exp t) + 3 * (4 - 2 * yy + (ua - (4 - 2 * yy)) * exp t) + 2 * (yy + (va - yy) * exp t) ≠ 0)
    (esprof : sprof = yy - 3 + (1 - ua - va - (yy - 3)) * exp t)
    (euprof : uprof = 4 - 2 * yy + (ua - (4 - 2 * yy)) * exp t)
    (evprof : vprof = yy + (va - yy) * exp t)
    (eqprof : qprof = 4 * sprof + 3 * uprof + 2 * vprof) :
    (-qprof) * deriv (fun t ↦ (yy + (va - yy) * exp t) / (4 * (yy - 3 + (1 - ua - va - (yy - 3)) * exp t) + 3 * (4 - 2 * yy + (ua - (4 - 2 * yy)) * exp t) + 2 * (yy + (va - yy) * exp t))) t = yy := by
  subst eqprof evprof euprof esprof
  have hder : HasDerivAt (fun t ↦ (yy + (va - yy) * exp t) / (4 * (yy - 3 + (1 - ua - va - (yy - 3)) * exp t) + 3 * (4 - 2 * yy + (ua - (4 - 2 * yy)) * exp t) + 2 * (yy + (va - yy) * exp t))) _ t :=
    (((hasDerivAt_id' _).exp.const_mul (va - yy)).const_add yy).fun_div ((((((hasDerivAt_id' _).exp.const_mul (1 - ua - va - (yy - 3))).const_add (yy - 3)).const_mul 4).fun_add ((((hasDerivAt_id' _).exp.const_mul (ua - (4 - 2 * yy))).const_add (4 - 2 * yy)).const_mul 3)).fun_add ((((hasDerivAt_id' _).exp.const_mul (va - yy)).const_add yy).const_mul 2)) hne
  rw [hder.deriv]
  grind

/-- The oxygen solubility vprof/qprof, plotted against the titanium solubility 1/qprof, lies on a straight line of slope yy and intercept (va − yy)/(4 − ua − 2·va). The chlorine content is assumed nonzero at t and at the source. -/
theorem oxygen_solubility_linear_in_titanium_solubility (yy t ua va sprof uprof vprof qprof : ℝ) (hyy : 0 < yy) (ht : 0 < t) (hua : 0 < ua)
    (hva : 0 < va) (hne : qprof ≠ 0) (hne1 : 4 - ua - 2 * va ≠ 0)
    (esprof : sprof = yy - 3 + (1 - ua - va - (yy - 3)) * exp t)
    (euprof : uprof = 4 - 2 * yy + (ua - (4 - 2 * yy)) * exp t)
    (evprof : vprof = yy + (va - yy) * exp t)
    (eqprof : qprof = 4 * sprof + 3 * uprof + 2 * vprof) :
    vprof / qprof = yy / qprof + (va - yy) / (4 - ua - 2 * va) := by
  subst eqprof evprof euprof esprof
  grind

end ChlorideTransportOfATitaniumSuboxide
